import Mathlib

/-!
# Solidus of an ideal SiGe alloy in Ge condensation

Oxidising a SiGe layer consumes silicon and raises its Ge fraction until melting begins. Solid and liquid are ideal solutions at fixed pressure, with temperature-independent heats of fusion. For either component, Tv is the absolute temperature, Tp its melting point, and Lv = L/R its molar heat of fusion L divided by the gas constant R. Then ℓ = ln a = Lv·(1/Tv − 1/Tp) is its molar Gibbs energy of melting divided by R·Tv; aG and aS are the values of a for Ge and Si.

For a solid of Ge fraction x, liquid forms once S = x/aG + (1 − x)/aS exceeds 1. On the solidus, S = 1, the first liquid has Ge fraction y, with y/x = 1/aG and (1 − y)/(1 − x) = 1/aS.
-/

open Real

namespace SolidusOfAnIdealSigeAlloy

/-- For positive aG and aS with 1/aG ≠ 1/aS, the Ge fraction x = (1 − 1/aS)/(1/aG − 1/aS) satisfies the condition for the onset of melting, x/aG + (1 − x)/aS = 1. -/
theorem solidus_fraction_satisfies_melting_onset_condition (aG aS : ℝ) (haG : 0 < aG) (haS : 0 < aS) (hne : 1 / aG - 1 / aS ≠ 0) :
    (1 - 1 / aS) / (1 / aG - 1 / aS) / aG + (1 - (1 - 1 / aS) / (1 / aG - 1 / aS)) / aS = 1 := by
  grind

/-- For positive Tv, Lv and Tp, the derivative of ℓ = Lv·(1/Tv − 1/Tp) with respect to the melting point Tp, at fixed temperature Tv and fixed Lv, is Lv/Tp². -/
theorem deriv_reduced_gibbs_energy_of_melting_wrt_melting_point (Tv Lv Tp : ℝ) (hTv : 0 < Tv) (hLv : 0 < Lv) (hTp : 0 < Tp) :
    deriv (fun Tp ↦ Lv * (1 / Tv - 1 / Tp)) Tp = Lv / Tp ^ 2 := by
  have hder : HasDerivAt (fun Tp ↦ Lv * (1 / Tv - 1 / Tp)) _ Tp :=
    (((hasDerivAt_const _ 1).fun_div (hasDerivAt_id' _) (by positivity)).const_sub (1 / Tv)).const_mul Lv
  rw [hder.deriv]
  ring

/-- For positive Ge fractions x in the solid and y in the liquid, with x ≠ 1, the liquid-to-solid ratio for Ge, y/x, minus that for Si, (1 − y)/(1 − x), equals (y − x)/(x(1 − x)). -/
theorem difference_of_liquid_to_solid_fraction_ratios (x y : ℝ) (hx : 0 < x) (hy : 0 < y) (hne : 1 - x ≠ 0) (hne1 : x * (1 - x) ≠ 0) :
    y / x - (1 - y) / (1 - x) = (y - x) / (x * (1 - x)) := by
  field_simp
  ring

end SolidusOfAnIdealSigeAlloy
